import Mathlib

/-!
# Trap-Limited Electron Drift in a Time-of-Flight Measurement

Electrons cross a semiconductor layer of thickness Ls under voltage Vs, in a uniform field and without diffusion. They move with mobility ms when free and stand still in single-level traps, each holding at most one electron.

In equilibrium, z = exp(−(E_c − E_F)/kT), with band edge E_c and Fermi level E_F, and x = E_t/kT, with trap depth E_t. An occupied trap has w times as many states as an empty one, and f is the occupied fraction of traps. The band is nondegenerate with effective density of states n_c, so the free-electron density is n_c·z.

The mean free time before capture is tf, and the mean stay in a trap is tt. An electron free at time zero is free at time t with probability p, which tends to pinf with relaxation time tr. The crossing time without traps is ts.
-/

open Real

namespace TrapLimitedElectronDriftInA

/-- The occupied fraction of traps, computed as z times the z-derivative of the logarithm of the one-trap partition function 1 + w·z·exp(x), is w·z·exp(x) / (1 + w·z·exp(x)). -/
theorem trap_occupation_from_log_partition_function (z w x f : ℝ) (hz : 0 < z) (hw : 0 < w) (hx : 0 < x)
    (ef : f = z * deriv (fun z ↦ log (1 + w * z * exp x)) z) :
    f = w * z * exp x / (1 + w * z * exp x) := by
  subst ef
  have hder : HasDerivAt (fun z ↦ log (1 + w * z * exp x)) _ z :=
    ((((hasDerivAt_id' _).const_mul w).mul_const (exp x)).const_add 1).log (by positivity)
  rw [hder.deriv]
  ring

/-- In equilibrium, the free-electron density times the ratio of empty to occupied traps equals (n_c/w)·exp(−x), whatever the Fermi level. -/
theorem free_density_times_empty_to_occupied_ratio (z w n_c x f : ℝ) (hz : 0 < z) (hw : 0 < w) (hn_c : 0 < n_c) (hx : 0 < x) (hne : f ≠ 0)
    (ef : f = z * deriv (fun z ↦ log (1 + w * z * exp x)) z) :
    n_c * z * (1 - f) / f = n_c / w * exp (-x) := by
  subst ef
  have hder : HasDerivAt (fun z ↦ log (1 + w * z * exp x)) _ z :=
    ((((hasDerivAt_id' _).const_mul w).mul_const (exp x)).const_add 1).log (by positivity)
  rw [hder.deriv]
  simp only [Real.exp_add, Real.exp_sub, Real.exp_neg]
  field_simp
  ring

/-- The exponentially relaxing probability p of being free satisfies the rate equation for capture and release: its time derivative is −p/tf + (1 − p)/tt. -/
theorem free_probability_satisfies_rate_equation (tf tt t pinf tr p : ℝ) (htf : 0 < tf) (htt : 0 < tt) (ht : 0 < t)
    (epinf : pinf = tf / (tf + tt)) (etr : tr = tf * tt / (tf + tt))
    (ep : p = pinf + (1 - pinf) * exp ((-t) / tr)) :
    deriv (fun t ↦ tf / (tf + tt) + (1 - tf / (tf + tt)) * exp ((-t) / (tf * tt / (tf + tt)))) t = (-p) / tf + (1 - p) / tt := by
  subst ep etr epinf
  have hder : HasDerivAt (fun t ↦ tf / (tf + tt) + (1 - tf / (tf + tt)) * exp ((-t) / (tf * tt / (tf + tt)))) _ t :=
    (((hasDerivAt_id' _).fun_neg.div_const (tf * tt / (tf + tt))).exp.const_mul (1 - tf / (tf + tt))).const_add (tf / (tf + tt))
  rw [hder.deriv]
  field_simp
  ring

/-- If the transit time is the trap-free crossing time ts plus ts/tf stays of length tt, then the thickness squared divided by the product of voltage and transit time equals the free mobility times tf/(tf + tt). -/
theorem transit_time_mobility_eq_free_mobility_times_free_fraction (tf tt Ls Vs ms ts : ℝ) (htf : 0 < tf) (htt : 0 < tt) (hLs : 0 < Ls) (hVs : 0 < Vs)
    (hms : 0 < ms) (ets : ts = Ls ^ 2 / (ms * Vs)) :
    Ls ^ 2 / (Vs * (ts + ts / tf * tt)) = ms * tf / (tf + tt) := by
  subst ets
  field_simp

end TrapLimitedElectronDriftInA
